import Mathlib

/-!
# Exchange hole and particle-number fluctuations in lithium

Lithium is described by one Slater determinant with 1s↑, 1s↓ and 2s↑ occupied; the orbitals are real and orthonormal. Here a1 and b1 are the 1s and 2s orbital values at the reference position r, and a2 and b2 their values at a second position r′. The density is n(r) = 2·a1² + b1². The density matrix γ is a1·a2 + b1·b2 for up spin, a1·a2 for down spin, and zero between spins. The pair density is n(r)n(r′) − Σ|γ|², summed over spins, and the exchange hole is −Σ|γ|²/n(r).

The last theorem mixes this determinant, with weight p, and the Li⁺ determinant 1s↑1s↓, with weight 1 − p and the same orbitals. The mixture has density 2·a1² + p·b1² and mean electron number 2 + p. The theorems are algebraic identities, stated for positive orbital values and positive p.
-/

open Real

namespace ExchangeHoleAndParticleNumberFluctuations

/-- The spin sum of the squared density matrix of lithium expands into a 1s term 2·a1²·a2², a cross term 2·a1·b1·a2·b2 and a 2s term b1²·b2². -/
theorem lithium_exchange_hole_numerator_expansion (a1 a2 b1 b2 : ℝ) (ha1 : 0 < a1) (ha2 : 0 < a2) (hb1 : 0 < b1) (hb2 : 0 < b2) :
    (a1 * a2 + b1 * b2) ^ 2 + (a1 * a2) ^ 2 = 2 * a1 ^ 2 * a2 ^ 2 + 2 * a1 * b1 * a2 * b2 + b1 ^ 2 * b2 ^ 2 := by
  ring

/-- The pair density of the lithium determinant, n(r)n(r′) minus the squared up-spin and down-spin density matrices, equals the sum of squares 2·a1²·a2² + a1²·b2² + b1²·a2² + (a1·b2 − b1·a2)². -/
theorem lithium_pair_density_eq_sum_of_squares (a1 a2 b1 b2 : ℝ) (ha1 : 0 < a1) (ha2 : 0 < a2) (hb1 : 0 < b1) (hb2 : 0 < b2) :
    (2 * a1 ^ 2 + b1 ^ 2) * (2 * a2 ^ 2 + b2 ^ 2) - (a1 * a2 + b1 * b2) ^ 2 - (a1 * a2) ^ 2 = 2 * a1 ^ 2 * a2 ^ 2 + a1 ^ 2 * b2 ^ 2 + b1 ^ 2 * a2 ^ 2 + (a1 * b2 - b1 * a2) ^ 2 := by
  ring

/-- In the Li/Li⁺ mixture, the mean product of the density at r and the electron number, 4(1 − p)·a1² + 3p·(2·a1² + b1²), minus the product of their means equals p(1 − p)·b1². -/
theorem li_li_plus_mixture_density_number_covariance (a1 b1 p : ℝ) (ha1 : 0 < a1) (hb1 : 0 < b1) (hp : 0 < p) :
    4 * (1 - p) * a1 ^ 2 + 3 * p * (2 * a1 ^ 2 + b1 ^ 2) - (2 * a1 ^ 2 + p * b1 ^ 2) * (2 + p) = p * (1 - p) * b1 ^ 2 := by
  ring

end ExchangeHoleAndParticleNumberFluctuations
